import Mathlib

/-!
# Silicon etching in a chlorine plasma: response to ion current, chlorine supply and ion energy

Singly charged ions etch a flat silicon surface in a Cl₂ plasma. By assumption, only ions remove silicon, only from chlorinated sites, and the chlorine they bring is neglected. Here p is the ion flux times the yield of a fully chlorinated surface, g the chlorine atom flux a bare surface would take up, x the number of chlorine atoms leaving with each silicon atom, and th the chlorinated fraction of sites. The steady balance g(1 − th) = x·p·th gives th = g/(g + x·p). The silicon removal flux, rate = p·g/(g + x·p), is the etch rate times silicon's atomic density.

Further, w = E/E₀ is the ion energy relative to a reference energy, and s = √(E_th/E₀), with threshold energy E_th. Above threshold the fully chlorinated yield is assumed proportional to √w − s, so at fixed ion power p is proportional to (√w − s)/w.
-/

open Real

namespace SiliconEtchingInAChlorinePlasma

/-- The reciprocal of the silicon removal flux is the sum of an ion term 1/p and a chlorine term x/g. -/
theorem reciprocal_removal_flux_eq_ion_term_add_chlorine_term (p g x rate : ℝ) (hp : 0 < p) (hg : 0 < g) (hx : 0 < x)
    (erate : rate = p * g / (g + x * p)) :
    1 / rate = 1 / p + x / g := by
  subst erate
  field_simp

/-- At fixed chlorine supply g, the logarithmic slope of the silicon removal flux with respect to p, ∂ln(rate)/∂ln(p), equals the chlorinated fraction th. -/
theorem log_slope_in_ion_drive_eq_coverage (p g x th : ℝ) (hp : 0 < p) (hg : 0 < g) (hx : 0 < x) (eth : th = g / (g + x * p)) :
    p * deriv (fun p ↦ log (p * g / (g + x * p))) p = th := by
  subst eth
  have hder : HasDerivAt (fun p ↦ log (p * g / (g + x * p))) _ p :=
    (((hasDerivAt_id' _).mul_const g).fun_div (((hasDerivAt_id' _).const_mul x).const_add g) (by positivity)).log (by positivity)
  rw [hder.deriv]
  field_simp
  ring

/-- At fixed p, the logarithmic slope of the silicon removal flux with respect to the chlorine supply, ∂ln(rate)/∂ln(g), equals the bare fraction 1 − th. -/
theorem log_slope_in_chlorine_supply_eq_bare_fraction (p g x th : ℝ) (hp : 0 < p) (hg : 0 < g) (hx : 0 < x) (eth : th = g / (g + x * p)) :
    g * deriv (fun g ↦ log (p * g / (g + x * p))) g = 1 - th := by
  subst eth
  have hder : HasDerivAt (fun g ↦ log (p * g / (g + x * p))) _ g :=
    (((hasDerivAt_id' _).const_mul p).fun_div ((hasDerivAt_id' _).add_const (x * p)) (by positivity)).log (by positivity)
  rw [hder.deriv]
  field_simp

/-- The factor (√w − s)/w, which gives the energy dependence of p at fixed ion power, has derivative (2s − √w)/(2w²) with respect to the relative ion energy w. -/
theorem deriv_of_energy_factor_at_fixed_ion_power (w s : ℝ) (hw : 0 < w) (hs : 0 < s) :
    deriv (fun w ↦ (√w - s) / w) w = (2 * s - √w) / (2 * w ^ 2) := by
  have hder : HasDerivAt (fun w ↦ (√w - s) / w) _ w :=
    (((hasDerivAt_id' _).sqrt (by positivity)).sub_const s).fun_div (hasDerivAt_id' _) (by positivity)
  rw [hder.deriv]
  grind

end SiliconEtchingInAChlorinePlasma
